import Mathlib

/-!
# Activity coefficients of a binary liquid in the Raoult and Henry conventions

A binary liquid at fixed temperature and pressure has solvent and solute amounts n1, n2, mole fractions x₁=1−x, x₂=x, and fugacities f₁, f₂ (starred for pure liquids). The molar excess Gibbs energy obeys Gᴱ/RT = a·x₁x₂ (quadratic model) or x₁x₂(a+k·x₂) (asymmetric model), with a, k positive. Differentiating (n1+n2)Gᴱ/RT by n1 and n2 gives ln γ₁ and ln γ₂ᴿ, the logarithmic Raoult-convention activity coefficients.

In the pair-counting model, s of M molecules are solute, and k instead means f₁*/f₂*. The configuration integral relative to pure solvent, w(s), obeys ln w(s) = s·ln k − a·s(M−s)/(M−1). With y=w(1)f₂/f₁, a term of the partition sum, relative to pure solvent, has at large M the logarithm per molecule ψ = −x·ln x − (1−x)ln(1−x) + x·ln y + a·x². Its maximum is Φ=ln(f₁*/f₁), and the Henry-convention coefficient obeys ln γ₂ᴴ = ln(y/x) − Φ.

Finally, nu is the exponent in a hypothetical law f₂∝x^nu.
-/

open Real

namespace ActivityCoefficientsOfABinaryLiquid

/-- In the quadratic model, the derivative of a·n1·n2/(n1+n2) with respect to n1, which is ln γ₁, equals a·x₂². -/
theorem quadratic_model_log_solvent_activity_coefficient (a n1 n2 : ℝ) (ha : 0 < a) (hn1 : 0 < n1) (hn2 : 0 < n2) :
    deriv (fun n1 ↦ a * n1 * n2 / (n1 + n2)) n1 = a * (n2 / (n1 + n2)) ^ 2 := by
  have hder : HasDerivAt (fun n1 ↦ a * n1 * n2 / (n1 + n2)) _ n1 :=
    (((hasDerivAt_id' _).const_mul a).mul_const n2).fun_div ((hasDerivAt_id' _).add_const n2) (by positivity)
  rw [hder.deriv]
  field_simp
  ring

/-- In the quadratic model, the derivative of a·n1·n2/(n1+n2) with respect to n2, which is ln γ₂ᴿ, equals a·x₁². -/
theorem quadratic_model_log_solute_raoult_activity_coefficient (a n1 n2 : ℝ) (ha : 0 < a) (hn1 : 0 < n1) (hn2 : 0 < n2) :
    deriv (fun n2 ↦ a * n1 * n2 / (n1 + n2)) n2 = a * (n1 / (n1 + n2)) ^ 2 := by
  have hder : HasDerivAt (fun n2 ↦ a * n1 * n2 / (n1 + n2)) _ n2 :=
    ((hasDerivAt_id' _).const_mul (a * n1)).fun_div ((hasDerivAt_id' _).const_add n1) (by positivity)
  rw [hder.deriv]
  field_simp
  ring

/-- In the pair-counting model, where ln w(1) = ln k − a, the difference ln w(s) − s·ln w(1) equals a·s(s−1)/(M−1) for M ≠ 1. -/
theorem pair_model_log_normalized_weight (a k M s : ℝ) (ha : 0 < a) (hk : 0 < k) (hM : 0 < M) (hs : 0 < s) (hne : M - 1 ≠ 0) :
    s * log k - a * s * (M - s) / (M - 1) - s * (log k - a) = a * s * (s - 1) / (M - 1) := by
  field_simp
  ring

/-- Substituting the stationarity condition ln y = ln x − ln(1−x) − 2a·x into ψ gives −ln(1−x) − a·x². -/
theorem pair_model_log_term_at_stationary_point (x a : ℝ) (hx : 0 < x) (ha : 0 < a) :
    (-x) * log x - (1 - x) * log (1 - x) + x * (log x - log (1 - x) - 2 * a * x) + a * x ^ 2 = (-log (1 - x)) - a * x ^ 2 := by
  ring

/-- With ln y = ln x − ln(1−x) − 2a·x and Φ = −ln(1−x) − a·x², the expression ln y − ln x − Φ for ln γ₂ᴴ equals a(x₁² − 1). -/
theorem pair_model_log_solute_henry_activity_coefficient (x a : ℝ) (hx : 0 < x) (ha : 0 < a) :
    log x - log (1 - x) - 2 * a * x - log x - ((-log (1 - x)) - a * x ^ 2) = a * ((1 - x) ^ 2 - 1) := by
  ring

/-- The logarithms nu·ln(1−x) and nu·ln x, which up to constants belong to f₁ ∝ (1−x)^nu and f₂ ∝ x^nu, satisfy the Gibbs–Duhem relation d ln f₁/dx = −x/(1−x) · d ln f₂/dx. -/
theorem power_law_fugacities_satisfy_gibbs_duhem (x nu : ℝ) (hx : 0 < x) (hnu : 0 < nu) (hne : 1 - x ≠ 0) :
    deriv (fun x ↦ nu * log (1 - x)) x = (-x) / (1 - x) * deriv (fun x ↦ nu * log x) x := by
  have hder1 : HasDerivAt (fun x ↦ nu * log (1 - x)) _ x :=
    (((hasDerivAt_id' _).const_sub 1).log hne).const_mul nu
  have hder2 : HasDerivAt (fun x ↦ nu * log x) _ x :=
    ((hasDerivAt_id' _).log (by positivity)).const_mul nu
  rw [hder1.deriv, hder2.deriv]
  field_simp

/-- For Gᴱ/RT = x₁x₂(a + k·x₂), the derivative of (n1+n2)Gᴱ/RT with respect to n1, which is ln γ₁, equals (a−k)x₂² + 2k·x₂³. -/
theorem asymmetric_model_log_solvent_activity_coefficient (a k n1 n2 : ℝ) (ha : 0 < a) (hk : 0 < k) (hn1 : 0 < n1) (hn2 : 0 < n2) :
    deriv (fun n1 ↦ n1 * n2 / (n1 + n2) * (a + k * n2 / (n1 + n2))) n1 = (a - k) * (n2 / (n1 + n2)) ^ 2 + 2 * k * (n2 / (n1 + n2)) ^ 3 := by
  have hder : HasDerivAt (fun n1 ↦ n1 * n2 / (n1 + n2) * (a + k * n2 / (n1 + n2))) _ n1 :=
    (((hasDerivAt_id' _).mul_const n2).fun_div ((hasDerivAt_id' _).add_const n2) (by positivity)).fun_mul (((hasDerivAt_const _ (k * n2)).fun_div ((hasDerivAt_id' _).add_const n2) (by positivity)).const_add a)
  rw [hder.deriv]
  field_simp
  ring

/-- For Gᴱ/RT = x₁x₂(a + k·x₂), the derivative of (n1+n2)Gᴱ/RT with respect to n2 at n2 = 0, which is ln γ₂ᴿ at infinite dilution, equals a. -/
theorem asymmetric_model_log_solute_activity_coefficient_at_infinite_dilution (a k n1 : ℝ) (ha : 0 < a) (hk : 0 < k) (hn1 : 0 < n1) (hne : n1 + 0 ≠ 0) :
    deriv (fun n2 ↦ n1 * n2 / (n1 + n2) * (a + k * n2 / (n1 + n2))) 0 = a := by
  have hder : HasDerivAt (fun n2 ↦ n1 * n2 / (n1 + n2) * (a + k * n2 / (n1 + n2))) _ 0 :=
    (((hasDerivAt_id' _).const_mul n1).fun_div ((hasDerivAt_id' _).const_add n1) (by positivity)).fun_mul ((((hasDerivAt_id' _).const_mul k).fun_div ((hasDerivAt_id' _).const_add n1) (by positivity)).const_add a)
  rw [hder.deriv]
  field_simp
  ring

end ActivityCoefficientsOfABinaryLiquid
